import Mathlib

/-!
# Algebraic steps in bounds on the susceptibility and bubble sum of the Ising ferromagnet

Consider the zero-field nearest-neighbour Ising ferromagnet on ℤ^d, with coupling bb = β (in units of k_BT) below its critical value β_c, susceptibility χ and correlation length xi = ξ (in lattice spacings). Here gg is Ĝ(k), the Fourier transform of the two-spin correlation, Dk is D = (1/d)Σ_j cos k_j, and aa is a = 2dβ.

The infrared bound 0 ≤ Ĝ ≤ M = 1/(a(1−D)) is a premise. It yields χ(1−εξ²) ≤ 1/(βε) for 0 < ε ≤ 4 and serves to bound the nearest-neighbour bubble sum, the average of DĜ² over k.

For d > 4, where the bubble sum stays finite at β_c, dχ/dβ ≥ κχ² holds near β_c with a constant kap = κ > 0; this inequality is not proved here. The theorems are algebra and calculus steps.
-/

open Real

namespace AlgebraicStepsInBoundsOnThe

/-- For positive β and ξ, the expression 1/(βε(1−εξ²)) evaluated at ε = 1/(2ξ²) equals 4ξ²/β. -/
theorem susceptibility_bound_expression_at_chosen_epsilon (xi bb : ℝ) (hxi : 0 < xi) (hbb : 0 < bb)
    (hne : bb * (1 / (2 * xi ^ 2)) * (1 - 1 / (2 * xi ^ 2) * xi ^ 2) ≠ 0) :
    1 / (bb * (1 / (2 * xi ^ 2)) * (1 - 1 / (2 * xi ^ 2) * xi ^ 2)) = 4 * xi ^ 2 / bb := by
  field_simp
  ring

/-- For κ > 0, the function f(β) = 1/(κ(3−β)) satisfies df/dβ = κf² at every positive β ≠ 3. The number 3 stands in place of β_c and is not the model's critical coupling. -/
theorem simple_pole_derivative_eq_kappa_mul_square (bb kap : ℝ) (hbb : 0 < bb) (hkap : 0 < kap) (hne : kap * (3 - bb) ≠ 0) :
    deriv (fun bb ↦ 1 / (kap * (3 - bb))) bb = kap * (1 / (kap * (3 - bb))) ^ 2 := by
  have hder : HasDerivAt (fun bb ↦ 1 / (kap * (3 - bb))) _ bb :=
    (hasDerivAt_const _ 1).fun_div (((hasDerivAt_id' _).const_sub 3).const_mul kap) hne
  rw [hder.deriv]
  field_simp
  ring

/-- For positive a, Ĝ and D with D ≠ 1, and M = 1/(a(1−D)), the difference M² − Ĝ/a − DĜ² factorises as (M − Ĝ)(1/a + D(M + Ĝ)). -/
theorem bubble_integrand_difference_factorization (aa gg Dk : ℝ) (haa : 0 < aa) (hgg : 0 < gg) (hDk : 0 < Dk) (hne : aa * (1 - Dk) ≠ 0) :
    (1 / (aa * (1 - Dk))) ^ 2 - gg / aa - Dk * gg ^ 2 = (1 / (aa * (1 - Dk)) - gg) * (1 / aa + Dk * (1 / (aa * (1 - Dk)) + gg)) := by
  grind

/-- For positive a and D with D ≠ 1, and M = 1/(a(1−D)), the sum 1/a + 2DM equals (1+D)/(a(1−D)). -/
theorem inv_a_add_two_d_m_as_single_fraction (aa Dk : ℝ) (haa : 0 < aa) (hDk : 0 < Dk) (hne : aa * (1 - Dk) ≠ 0) :
    1 / aa + 2 * Dk / (aa * (1 - Dk)) = (1 + Dk) / (aa * (1 - Dk)) := by
  grind

end AlgebraicStepsInBoundsOnThe
